import Mathlib

/-!
# Gaussian joint spectrum and purity of heralded photons

Four-wave mixing in a waveguide turns two pump photons into a signal and an idler photon with detunings x and y. The joint amplitude is taken as real and Gaussian, proportional to exp(−ax² − by² − 2cxy) with a, b > 0 and ab > c².

In the guide model, the pump amplitude is exp(−ν²/(2s²)) at detuning ν, the interaction weight along the guide is exp(−z²/(2ℓ²)), and propagation constants are linear in detuning. The walk-off times d1 and d2 are ℓ times the inverse group velocity of the pump minus that of the signal (d1) or idler (d2). Then a = 1/(4s²) + d1²/2, b = 1/(4s²) + d2²/2 and c = 1/(4s²) + d1·d2/2.

In the Schmidt decomposition, the amplitude of mode pair n = 0, 1, 2, … is proportional to mⁿ, with 2m/(1 + m²) = −c/√(ab). The heralded signal photon has purity (1 − m²)/(1 + m²).
-/

open Real

namespace GaussianJointSpectrumAndPurityOf

/-- For positive pump bandwidth and positive walk-off times, the combination ab − c² of the joint-amplitude coefficients equals the squared difference of the walk-off times divided by 8s². -/
theorem ab_sub_c_sq_eq_walkoff_difference_sq (s d1 d2 : ℝ) (hs : 0 < s) (hd1 : 0 < d1) (hd2 : 0 < d2) :
    (1 / (4 * s ^ 2) + d1 ^ 2 / 2) * (1 / (4 * s ^ 2) + d2 ^ 2 / 2) - (1 / (4 * s ^ 2) + d1 * d2 / 2) ^ 2 = (d1 - d2) ^ 2 / (8 * s ^ 2) := by
  ring

/-- For positive m, one minus the square of the spectral correlation 2m/(1 + m²) equals the square of the purity expression (1 − m²)/(1 + m²). -/
theorem one_sub_correlation_sq_eq_purity_sq (m : ℝ) (hm : 0 < m) :
    1 - (2 * m / (1 + m ^ 2)) ^ 2 = ((1 - m ^ 2) / (1 + m ^ 2)) ^ 2 := by
  field_simp
  ring

end GaussianJointSpectrumAndPurityOf
